import Mathlib

/-!
# Etch front in a linearly graded SiGe layer

Neutral fluorine etches a Si₁₋yGe_y layer at constant temperature and flux. The flat front moves from the germanium-rich side towards silicon, and its speed depends only on the composition at the front, as exp(cc·y). The atomic germanium fraction at depth z is y = yy − gg·z, where yy is the fraction at z = 0 and gg the decrease in fraction per unit depth. The coefficient cc is dimensionless, and k = cc·gg is an inverse length.

In the theorem on the etch rate as a function of depth, r0 is the rate in pure silicon (y = 0). In the theorems with the time t, r0 is the rate at z = 0, where the front starts at t = 0, and the front is still inside the grade. A second front in the same grade has the starting rate r·r0.
-/

open Real

namespace EtchFrontInALinearlyGraded

/-- In the linear grade, the derivative of the logarithm of the etch rate with respect to depth is the constant −cc·gg. -/
theorem deriv_log_etch_rate_wrt_depth (z r0 cc gg yy : ℝ) (hz : 0 < z) (hr0 : 0 < r0) (hcc : 0 < cc) (hgg : 0 < gg)
    (hyy : 0 < yy) :
    deriv (fun z ↦ log (r0 * exp (cc * (yy - gg * z)))) z = (-cc) * gg := by
  have hder : HasDerivAt (fun z ↦ log (r0 * exp (cc * (yy - gg * z)))) _ z :=
    (((((hasDerivAt_id' _).const_mul gg).const_sub yy).const_mul cc).exp.const_mul r0).log (by positivity)
  rw [hder.deriv]
  field_simp

/-- A front whose depth at time t is ln(1 + k·r0·t)/k has the speed r0/(1 + k·r0·t). -/
theorem front_speed_from_logarithmic_depth (k r0 t : ℝ) (hk : 0 < k) (hr0 : 0 < r0) (ht : 0 < t) :
    deriv (fun t ↦ log (1 + k * r0 * t) / k) t = r0 / (1 + k * r0 * t) := by
  have hder : HasDerivAt (fun t ↦ log (1 + k * r0 * t) / k) _ t :=
    ((((hasDerivAt_id' _).const_mul (k * r0)).const_add 1).log (by positivity)).div_const k
  rw [hder.deriv]
  field_simp

/-- The depth of the front with starting rate r0 minus that of the front with starting rate r·r0, written as a single logarithm, has the time derivative (1 − r)·r0/((1 + k·r0·t)·(1 + k·r·r0·t)). -/
theorem deriv_depth_difference_of_two_fronts (k r0 t r : ℝ) (hk : 0 < k) (hr0 : 0 < r0) (ht : 0 < t) (hr : 0 < r) :
    deriv (fun t ↦ log ((1 + k * r0 * t) / (1 + k * r * r0 * t)) / k) t = (1 - r) * r0 / ((1 + k * r0 * t) * (1 + k * r * r0 * t)) := by
  have hder : HasDerivAt (fun t ↦ log ((1 + k * r0 * t) / (1 + k * r * r0 * t)) / k) _ t :=
    (((((hasDerivAt_id' _).const_mul (k * r0)).const_add 1).fun_div (((hasDerivAt_id' _).const_mul (k * r * r0)).const_add 1) (by positivity)).log (by positivity)).div_const k
  rw [hder.deriv]
  field_simp
  ring

end EtchFrontInALinearlyGraded
